import Mathlib

/-!
# Evaporation of a droplet with diffusive and interfacial resistance

A spherical droplet evaporates isothermally into unbounded, stagnant gas. The vapour is dilute, its concentration field is steady at each instant, and all material parameters are constant. Vapour at the surface strikes the liquid with a Maxwellian distribution at rest, and a fraction al of it condenses; emission does not depend on the vapour concentration there.

ra is the droplet radius, r the distance from its centre, Ds the vapour diffusivity, Cs the vapour concentration at the surface and Ci that far away. cb is the mean speed of the vapour molecules, Vs the liquid molar volume, and dC the equilibrium vapour concentration minus Ci. rem is the time still left until the droplet vanishes, arem the droplet radius when the time rem is left, and bs the length 4·Ds/(al·cb).
-/

open Real

namespace EvaporationOfADropletWithDiffusive

/-- For the vapour concentration field Ci + (Cs − Ci)·ra/r, the outward diffusive molar flux, −Ds times the radial concentration gradient, equals Ds·(Cs − Ci)/ra at the droplet surface r = ra. -/
theorem diffusive_flux_at_droplet_surface (ra Ds Cs Ci : ℝ) (hra : 0 < ra) (hDs : 0 < Ds) (hCs : 0 < Cs) (hCi : 0 < Ci) :
    (-Ds) * deriv (fun r ↦ Ci + (Cs - Ci) * ra / r) ra = Ds * (Cs - Ci) / ra := by
  have hder : HasDerivAt (fun r ↦ Ci + (Cs - Ci) * ra / r) _ ra :=
    ((hasDerivAt_const _ ((Cs - Ci) * ra)).fun_div (hasDerivAt_id' _) (by positivity)).const_add Ci
  rw [hder.deriv]
  field_simp
  ring

/-- The derivative of the droplet radius −bs + √(bs² + 2·Ds·Vs·dC·rem) with respect to the remaining time rem equals the liquid molar volume Vs times the evaporation flux dC/(arem/Ds + 4/(al·cb)). -/
theorem deriv_radius_wrt_remaining_time (Ds al cb Vs dC rem bs arem : ℝ) (hDs : 0 < Ds) (hal : 0 < al) (hcb : 0 < cb)
    (hVs : 0 < Vs) (hdC : 0 < dC) (hrem : 0 < rem) (hne : arem / Ds + 4 / (al * cb) ≠ 0)
    (ebs : bs = 4 * Ds / (al * cb))
    (earem : arem = (-bs) + √(bs ^ 2 + 2 * Ds * Vs * dC * rem)) :
    deriv (fun rem ↦ (-(4 * Ds / (al * cb))) + √((4 * Ds / (al * cb)) ^ 2 + 2 * Ds * Vs * dC * rem)) rem = Vs * dC / (arem / Ds + 4 / (al * cb)) := by
  subst earem ebs
  have hder : HasDerivAt (fun rem ↦ (-(4 * Ds / (al * cb))) + √((4 * Ds / (al * cb)) ^ 2 + 2 * Ds * Vs * dC * rem)) _ rem :=
    ((((hasDerivAt_id' _).const_mul (2 * Ds * Vs * dC)).const_add ((4 * Ds / (al * cb)) ^ 2)).sqrt (by positivity)).const_add (-(4 * Ds / (al * cb)))
  rw [hder.deriv]
  field_simp
  ring

end EvaporationOfADropletWithDiffusive
